import Mathlib

/-!
# Leakage through a tapered via liner

The insulating liner of a cylindrical through-silicon via thickens linearly with height z above the floor. The full voltage V lies across it at every height, and the leakage current density is J₀·exp(gV/t), with t the local thickness and J₀ and g constants.

In the first and third theorems, p is the thickness at the floor and k its increase per unit height. The first writes b for gV; the third writes q for g and v for V. The decay length is ℓ = p²/(bk), with b = qv in the third.

In the second theorem, w is the amount by which the exponent gV/t lies below its floor value, p is ℓ, and q is the floor thickness divided by gV.

The leading-order sidewall current is the floor current density times the wall area of a ring of height ℓ. The third theorem omits its constant factor, J₀ times the hole circumference.
-/

open Real

namespace LeakageThroughATaperedViaLiner

/-- The exponent of the leakage law at height z lies below its floor value by (z/ℓ)/(1 + εz/ℓ). Here ℓ = p²/(bk) is the decay length and ε = p/b. -/
theorem exponent_drop_in_terms_of_decay_length (z p b k : ℝ) (hz : 0 < z) (hp : 0 < p) (hb : 0 < b) (hk : 0 < k) :
    b / p - b / (p + k * z) = z / (p ^ 2 / (b * k)) / (1 + p / b * z / (p ^ 2 / (b * k))) := by
  field_simp
  ring

/-- The height pw/(1 − qw), as a function of the exponent drop w, has the derivative p/(1 − qw)² with respect to w. -/
theorem deriv_height_wrt_exponent_drop (w p q : ℝ) (hw : 0 < w) (hp : 0 < p) (hq : 0 < q) (hne : 1 - q * w ≠ 0)
    (hne1 : (1 - q * w) ^ 2 ≠ 0) :
    deriv (fun w ↦ p * w / (1 - q * w)) w = p / (1 - q * w) ^ 2 := by
  have hder : HasDerivAt (fun w ↦ p * w / (1 - q * w)) _ w :=
    ((hasDerivAt_id' _).const_mul p).fun_div (((hasDerivAt_id' _).const_mul q).const_sub 1) hne
  rw [hder.deriv]
  ring

/-- The logarithm of the leading-order sidewall current, without its constant factor, has the derivative q/p − 1/v with respect to the voltage v. -/
theorem deriv_log_leading_current_wrt_voltage (p k q v : ℝ) (hp : 0 < p) (hk : 0 < k) (hq : 0 < q) (hv : 0 < v) :
    deriv (fun v ↦ log (exp (q * v / p) * p ^ 2 / (q * v * k))) v = q / p - 1 / v := by
  have hder : HasDerivAt (fun v ↦ log (exp (q * v / p) * p ^ 2 / (q * v * k))) _ v :=
    (((((hasDerivAt_id' _).const_mul q).div_const p).exp.mul_const (p ^ 2)).fun_div (((hasDerivAt_id' _).const_mul q).mul_const k) (by positivity)).log (by positivity)
  rw [hder.deriv]
  field_simp

end LeakageThroughATaperedViaLiner
